import Mathlib

/-!
# Hubbard correction and spin response in a DFT+U model of fcc Pd

A nonmagnetic metal modelled on fcc Pd is treated with DFT+U at zero temperature, with collinear spins. In the correlated shell, opposite spins repel with U and equal spins with U − J.

In the Hartree–Fock identity, uu is U, jj is J, and x1, x2 (spin up) and y1, y2 (spin down) are the occupations of two orbitals, with diagonal occupation matrices.

In the polarization identity, uu is U − J. Five d orbitals each have occupation nσ = nn ± mo/10, where mo is the moment per atom (up minus down electrons). With fully localized limit (FLL) double counting, the correction energy is (5·uu/2) Σσ nσ(1 − nσ).

In the strain identity, zz is the lattice constant and Ssym = 1/(1 − X) is the Stoner enhancement. Band energies are assumed to scale as zz⁻⁵ at fixed interactions, so the Stoner product is X = uu·zz⁵/1000, with uu/1000 just a proportionality constant.
-/

open Real

namespace HubbardCorrectionAndSpinResponseIn

/-- For two orbitals, the repulsion U between opposite spins plus U − J between equal spins in different orbitals equals (U/2)N² − (J/2)(N↑² + N↓²) minus (U − J)/2 times the sum of the squared occupations. Here N↑ = x1 + x2, N↓ = y1 + y2 and N = N↑ + N↓. -/
theorem two_orbital_pair_repulsion_eq_hartree_fock_form (uu jj x1 x2 y1 y2 : ℝ) (huu : 0 < uu) (hjj : 0 < jj) (hx1 : 0 < x1) (hx2 : 0 < x2)
    (hy1 : 0 < y1) (hy2 : 0 < y2) :
    uu * (x1 + x2) * (y1 + y2) + (uu - jj) * (x1 * x2 + y1 * y2) = uu / 2 * (x1 + x2 + y1 + y2) ^ 2 - jj / 2 * ((x1 + x2) ^ 2 + (y1 + y2) ^ 2) - (uu - jj) / 2 * (x1 ^ 2 + x2 ^ 2 + y1 ^ 2 + y2 ^ 2) := by
  ring

/-- When the occupations of all five d orbitals change from nn to nn ± mo/10 for the two spins, the FLL correction energy changes by −(U − J)·mo²/20. -/
theorem fll_energy_change_on_uniform_d_shell_polarization (mo uu nn : ℝ) (hmo : 0 < mo) (huu : 0 < uu) (hnn : 0 < nn) :
    5 * uu / 2 * ((nn + mo / 10) * (1 - nn - mo / 10) + (nn - mo / 10) * (1 - nn + mo / 10) - 2 * nn * (1 - nn)) = (-uu) * mo ^ 2 / 20 := by
  ring

/-- If the Stoner product X is proportional to the fifth power of the lattice constant and X ≠ 1, the logarithmic derivative of S = 1/(1 − X) with respect to the lattice constant, (zz/S)·dS/dzz, equals 5(S − 1). -/
theorem stoner_enhancement_log_derivative_in_lattice_constant (uu zz Ssym : ℝ) (huu : 0 < uu) (hzz : 0 < zz) (hne : 1 - uu * zz ^ 5 / 1000 ≠ 0)
    (hne1 : Ssym ≠ 0) (eSsym : Ssym = 1 / (1 - uu * zz ^ 5 / 1000)) :
    zz * deriv (fun zz ↦ 1 / (1 - uu * zz ^ 5 / 1000)) zz / Ssym = 5 * (Ssym - 1) := by
  subst eSsym
  have hder : HasDerivAt (fun zz ↦ 1 / (1 - uu * zz ^ 5 / 1000)) _ zz :=
    (hasDerivAt_const _ 1).fun_div (((((hasDerivAt_id' _).fun_pow 5).const_mul uu).div_const 1000).const_sub 1) hne
  rw [hder.deriv]
  grind

end HubbardCorrectionAndSpinResponseIn
